import Mathlib

/-!
# Bohm criterion for a plasma with two ion species

A planar, steady, collisionless sheath lies between a plasma and a wall. It holds Boltzmann electrons of temperature Te and two species of cold, singly charged positive ions, without ionisation or recombination. At the sheath edge the plasma is neutral, and potential φ and field vanish.

chi = −eφ/(kTe) is the dimensionless potential drop from the edge, and its derivative with respect to distance in Debye lengths is the dimensionless field. rho is the net charge density divided by e times the electron density at the edge. a and 1 − a are the fractions of species 1 and 2 in the ion density at the edge. m1 and m2 are the ion masses, c1 and c2 the single-species Bohm speeds √(kTe/m1) and √(kTe/m2). u1 is the edge speed of species 1, u2sq the squared edge speed of species 2. w1 and w2 are mass times squared edge speed, divided by kTe.
-/

open Real

namespace BohmCriterionForAPlasmaWith

/-- The derivative with respect to chi of the expression for half the squared dimensionless field is the net charge density rho. -/
theorem deriv_half_sq_field_eq_charge_density (chi w1 w2 a rho : ℝ) (hchi : 0 < chi) (hw1 : 0 < w1) (hw2 : 0 < w2) (ha : 0 < a)
    (erho : rho = a / √(1 + 2 * chi / w1) + (1 - a) / √(1 + 2 * chi / w2) - exp (-chi)) :
    deriv (fun chi ↦ a * w1 * (√(1 + 2 * chi / w1) - 1) + (1 - a) * w2 * (√(1 + 2 * chi / w2) - 1) + exp (-chi) - 1) chi = rho := by
  subst erho
  have hder : HasDerivAt (fun chi ↦ a * w1 * (√(1 + 2 * chi / w1) - 1) + (1 - a) * w2 * (√(1 + 2 * chi / w2) - 1) + exp (-chi) - 1) _ chi :=
    (((((((((hasDerivAt_id' _).const_mul 2).div_const w1).const_add 1).sqrt (by positivity)).sub_const 1).const_mul (a * w1)).fun_add (((((((hasDerivAt_id' _).const_mul 2).div_const w2).const_add 1).sqrt (by positivity)).sub_const 1).const_mul ((1 - a) * w2))).fun_add (hasDerivAt_id' _).fun_neg.exp).sub_const 1
  rw [hder.deriv]
  field_simp
  ring

/-- The expression for half the squared dimensionless field is zero at the sheath edge, where chi = 0. -/
theorem half_sq_field_eq_zero_at_edge (w1 w2 a : ℝ) (hw1 : 0 < w1) (hw2 : 0 < w2) (ha : 0 < a) :
    a * w1 * (√(1 + 2 * 0 / w1) - 1) + (1 - a) * w2 * (√(1 + 2 * 0 / w2) - 1) + exp (-0) - 1 = 0 := by
  norm_num

/-- With the given squared edge speed of species 2, the two species together meet the Bohm criterion with equality. -/
theorem marginal_bohm_condition_of_second_speed (a c1 c2 u1 u2sq : ℝ) (ha : 0 < a) (hc1 : 0 < c1) (hc2 : 0 < c2) (hu1 : 0 < u1)
    (hne : 1 - a * c1 ^ 2 / u1 ^ 2 ≠ 0) (hne1 : u2sq ≠ 0)
    (eu2sq : u2sq = (1 - a) * c2 ^ 2 / (1 - a * c1 ^ 2 / u1 ^ 2)) :
    a * c1 ^ 2 / u1 ^ 2 + (1 - a) * c2 ^ 2 / u2sq = 1 := by
  subst eu2sq
  grind

/-- The mean inverse ion mass times the mean ion mass, both weighted by the density fractions at the edge, equals 1 plus a term proportional to the squared mass difference. -/
theorem mean_inverse_mass_mul_mean_mass (a m1 m2 : ℝ) (ha : 0 < a) (hm1 : 0 < m1) (hm2 : 0 < m2) :
    (a / m1 + (1 - a) / m2) * (a * m1 + (1 - a) * m2) = 1 + a * (1 - a) * (m1 - m2) ^ 2 / (m1 * m2) := by
  field_simp
  ring

/-- The squared total ion flux for a common edge speed √(a c1² + (1 − a) c2²), minus that for each species at its own Bohm speed, is a (1 − a) (c1 − c2)². Both fluxes are divided by the same electron density at the edge. -/
theorem sq_flux_common_speed_sub_sq_flux_own_bohm_speeds (a c1 c2 : ℝ) (ha : 0 < a) (hc1 : 0 < c1) (hc2 : 0 < c2) :
    a * c1 ^ 2 + (1 - a) * c2 ^ 2 - (a * c1 + (1 - a) * c2) ^ 2 = a * (1 - a) * (c1 - c2) ^ 2 := by
  ring

end BohmCriterionForAPlasmaWith
